import Mathlib

/-!
# Biaxial modulus of a cubic (001) film in terms of its stiffness ratio

A film of a cubic crystal with a free (001) surface is strained equally along both in-plane cube axes. It is linearly elastic, with elastic constants C₁₁ and C₁₂, and the stress normal to the surface is zero. The in-plane stress is then the biaxial modulus Y = C₁₁ + C₁₂ − 2C₁₂²/C₁₁ times the in-plane strain. The theorems concern the dimensionless ratio Y/C₁₁. The symbol w has a different meaning in each: in the first theorem w = C₁₂/C₁₁, and in the second w = 1 − C₁₂/C₁₁. In both, w is taken to be positive.
-/

open Real

namespace BiaxialModulusOfACubicFilm

/-- With w = C₁₂/C₁₁, the product (1 − w)(1 + 2w) equals 1 + w − 2w², the biaxial modulus divided by C₁₁. -/
theorem biaxial_modulus_ratio_factorization (w : ℝ) (hw : 0 < w) :
    (1 - w) * (1 + 2 * w) = 1 + w - 2 * w ^ 2 := by
  ring

/-- With w = 1 − C₁₂/C₁₁, the factored form w(1 + 2(1 − w)) of the biaxial modulus divided by C₁₁ is exactly 3w(1 − 2w/3). -/
theorem biaxial_modulus_ratio_in_one_minus_stiffness_ratio (w : ℝ) (hw : 0 < w) :
    w * (1 + 2 * (1 - w)) = 3 * w * (1 - 2 / 3 * w) := by
  ring

end BiaxialModulusOfACubicFilm
